import Mathlib

/-!
# BCS state at zero temperature: pair amplitude and coupling sensitivity of the gap

In the BCS product state at zero temperature, each pair of orbitals (k↑, −k↓) is empty with amplitude u or full with amplitude v. Assume a constant attraction −V within a shell of half-width w = ħω_D about the chemical potential, a constant density of states N₀ per spin in that shell, and the thermodynamic limit. The dimensionless coupling is lam = N₀V. Minimising the energy gives the gap Δ₀ = w/sinh(1/lam), chosen real and positive. For a pair in the shell with band energy ξ measured from the chemical potential, let y = ξ/Δ₀. Its occupation probability |v|² is vsq = (1 − y/√(y² + 1))/2, and its pair amplitude uv is famp = 1/(2√(y² + 1)). These expressions for the gap, vsq and famp are taken as given.
-/

open Real

namespace BcsStateAtZeroTemperaturePair

/-- With the BCS expressions for vsq and famp, the probability that a pair is full times the probability that it is empty equals the square of its pair amplitude: vsq·(1 − vsq) = famp². -/
theorem full_times_empty_probability_eq_pair_amplitude_sq (y famp vsq : ℝ) (hne : 2 * √(y ^ 2 + 1) ≠ 0) (hne1 : √(y ^ 2 + 1) ≠ 0)
    (efamp : famp = 1 / (2 * √(y ^ 2 + 1))) (evsq : vsq = (1 - y / √(y ^ 2 + 1)) / 2) :
    vsq * (1 - vsq) = famp ^ 2 := by
  subst evsq efamp
  grind

/-- For positive coupling lam and fixed positive shell half-width w, the gap Δ₀ = w/sinh(1/lam) has the logarithmic derivative d ln Δ₀/d ln lam = coth(1/lam)/lam. -/
theorem log_derivative_of_gap_with_respect_to_coupling (w lam : ℝ) (hw : 0 < w) (hlam : 0 < lam) :
    lam * deriv (fun lam ↦ log (w / sinh (1 / lam))) lam = cosh (1 / lam) / (lam * sinh (1 / lam)) := by
  have hder : HasDerivAt (fun lam ↦ log (w / sinh (1 / lam))) _ lam :=
    ((hasDerivAt_const _ w).fun_div ((hasDerivAt_const _ 1).fun_div (hasDerivAt_id' _) (by positivity)).sinh (by positivity)).log (by positivity)
  rw [hder.deriv]
  field_simp
  ring

end BcsStateAtZeroTemperaturePair
